import Mathlib

/-!
# Geometric distribution of silanes in partial equilibrium with hydrogen

A closed ideal-gas mixture at fixed temperature and pressure starts as SiH₄ in H₂; ff is the SiH₄ mole fraction of this feed. The steps SiₙH₂ₙ₊₂ + SiH₄ ⇌ Siₙ₊₁H₂ₙ₊₄ + H₂ equilibrate, all with the same constant K; other reactions are frozen. Let xₙ be the mole fraction of the silane with n silicon atoms and x_H that of H₂. Then z is the common ratio of successive silanes, z = xₙ₊₁/xₙ = K·x₁/x_H, so K·ff = z·x_H·ff/x₁. The mole fractions sum to 1, and silicon conservation gives Σn·xₙ = ff. For a chain ending at Si₃H₈, x₁ = ff/(1+2z+3z²) and x_H = 1−x₁(1+z+z²). For an unlimited chain with z < 1, x₁ = ff·(1−z)² and x_H = 1−ff+ff·z. The theorems are algebra and calculus steps in finding z from K and ff.
-/

open Real

namespace GeometricDistributionOfSilanesInPartial

/-- For positive z and ff, the expression z·x_H·ff/x₁ for K·ff in the chain ending at Si₃H₈ equals the cubic (1−ff)z + (2−ff)z² + (3−ff)z³. -/
theorem three_silane_equilibrium_expression_eq_cubic (z ff : ℝ) (hz : 0 < z) (hff : 0 < ff) :
    z * (1 - ff * (1 + z + z ^ 2) / (1 + 2 * z + 3 * z ^ 2)) * (1 + 2 * z + 3 * z ^ 2) = (1 - ff) * z + (2 - ff) * z ^ 2 + (3 - ff) * z ^ 3 := by
  field_simp
  ring

/-- With a = 3−ff, b = 2−ff and c = 1−ff the coefficients of z³, z² and z in the three-silane cubic, the radicand 3ac − b² used in solving for z equals 5 − 8ff + 2ff². -/
theorem three_silane_cubic_radicand_eq_quadratic_in_feed (ff : ℝ) (hff : 0 < ff) :
    3 * (3 - ff) * (1 - ff) - (2 - ff) ^ 2 = 5 - 8 * ff + 2 * ff ^ 2 := by
  ring

/-- For positive z ≠ 1, the derivative of z/(1−z) with respect to z is 1/(1−z)². For z < 1 these are the closed forms of Σzⁿ (n ≥ 1) and of the unlimited chain's silicon sum Σn·xₙ/x₁, respectively. -/
theorem deriv_geometric_sum_closed_form (z : ℝ) (hz : 0 < z) (hne : 1 - z ≠ 0) (hne1 : (1 - z) ^ 2 ≠ 0) :
    deriv (fun z ↦ z / (1 - z)) z = 1 / (1 - z) ^ 2 := by
  have hder : HasDerivAt (fun z ↦ z / (1 - z)) _ z :=
    (hasDerivAt_id' _).fun_div ((hasDerivAt_id' _).const_sub 1) hne
  rw [hder.deriv]
  ring

/-- For positive ff and positive z ≠ 1, z/(1−z)² − ff·z/(1−z) equals z(1−ff+ff·z)/(1−z)². For z < 1 the first is the closed form of Σ(n−ff)zⁿ (n ≥ 1), and the second is the expression z·x_H·ff/x₁ for K·ff in the unlimited chain. -/
theorem unlimited_chain_equilibrium_expressions_agree (z ff : ℝ) (hz : 0 < z) (hff : 0 < ff) (hne : (1 - z) ^ 2 ≠ 0) (hne1 : 1 - z ≠ 0) :
    z / (1 - z) ^ 2 - ff * z / (1 - z) = z * (1 - ff + ff * z) / (1 - z) ^ 2 := by
  field_simp
  ring

end GeometricDistributionOfSilanesInPartial
